import Mathlib

/-!
# Decay rate and amplitude from two weighted sums of a ring-down signal

A cavity ring-down signal A exp(−t/τ) is sampled at times kΔt, k = 0, 1, 2, …, and weighted by exp(−kΔt/θ). P is the sum of the weighted samples, and Q is the same sum with each term multiplied by k. For sums extended to infinity, the decrement b = Δt/τ + Δt/θ equals log(1 + P/Q), and the amplitude A equals P²/(P + Q).

In the four derivatives, g is P and q is Q. In the variance theorem, g is the amplitude A, a = Δt/τ, za = exp(−2a), and Pa and Qa are the noise-free P and Q for θ = τ. The noise there is independent between samples with equal variance, and is carried to b to first order.
-/

open Real

namespace DecayRateAndAmplitudeFromTwo

/-- The derivative of the decrement b = log(1 + P/Q) with respect to P, at fixed Q, is 1/(P + Q). -/
theorem deriv_decrement_wrt_weighted_sum (g q : ℝ) (hg : 0 < g) (hq : 0 < q) :
    deriv (fun g ↦ log (1 + g / q)) g = 1 / (g + q) := by
  have hder : HasDerivAt (fun g ↦ log (1 + g / q)) _ g :=
    (((hasDerivAt_id' _).div_const q).const_add 1).log (by positivity)
  rw [hder.deriv]
  field_simp
  ring

/-- The derivative of the decrement b = log(1 + P/Q) with respect to Q, at fixed P, is −P/(Q(P + Q)). -/
theorem deriv_decrement_wrt_index_weighted_sum (g q : ℝ) (hg : 0 < g) (hq : 0 < q) :
    deriv (fun q ↦ log (1 + g / q)) q = (-g) / (q * (g + q)) := by
  have hder : HasDerivAt (fun q ↦ log (1 + g / q)) _ q :=
    (((hasDerivAt_const _ g).fun_div (hasDerivAt_id' _) (by positivity)).const_add 1).log (by positivity)
  rw [hder.deriv]
  field_simp
  ring

/-- The derivative of the amplitude P²/(P + Q) with respect to P, at fixed Q, is (P² + 2PQ)/(P + Q)². -/
theorem deriv_amplitude_wrt_weighted_sum (g q : ℝ) (hg : 0 < g) (hq : 0 < q) :
    deriv (fun g ↦ g ^ 2 / (g + q)) g = (g ^ 2 + 2 * g * q) / (g + q) ^ 2 := by
  have hder : HasDerivAt (fun g ↦ g ^ 2 / (g + q)) _ g :=
    ((hasDerivAt_id' _).fun_pow 2).fun_div ((hasDerivAt_id' _).add_const q) (by positivity)
  rw [hder.deriv]
  ring

/-- The derivative of the amplitude P²/(P + Q) with respect to Q, at fixed P, is −P²/(P + Q)². -/
theorem deriv_amplitude_wrt_index_weighted_sum (g q : ℝ) (hg : 0 < g) (hq : 0 < q) :
    deriv (fun q ↦ g ^ 2 / (g + q)) q = (-g ^ 2) / (g + q) ^ 2 := by
  have hder : HasDerivAt (fun q ↦ g ^ 2 / (g + q)) _ q :=
    (hasDerivAt_const _ (g ^ 2)).fun_div ((hasDerivAt_id' _).const_add g) (by positivity)
  rw [hder.deriv]
  ring

/-- For θ = τ, the closed-form expression for the noise variance of b, divided by the noise variance of one sample, reduces to (1 − za)³/(A² za). -/
theorem decrement_variance_for_weighting_time_equal_decay_time (g a za Pa Qa : ℝ) (hg : 0 < g) (ha : 0 < a) (hne : 1 - za ≠ 0) (hne1 : (1 - za) ^ 2 ≠ 0)
    (hne2 : Qa ^ 2 * (Pa + Qa) ^ 2 ≠ 0) (hne3 : (1 - za) ^ 3 ≠ 0) (eza : za = exp ((-2) * a))
    (ePa : Pa = g / (1 - za)) (eQa : Qa = g * za / (1 - za) ^ 2) :
    (Qa ^ 2 / (1 - za) - 2 * Pa * Qa * za / (1 - za) ^ 2 + Pa ^ 2 * za * (1 + za) / (1 - za) ^ 3) / (Qa ^ 2 * (Pa + Qa) ^ 2) = (1 - za) ^ 3 / (g ^ 2 * za) := by
  subst eQa ePa eza
  field_simp
  ring

end DecayRateAndAmplitudeFromTwo
